import Mathlib

/-!
# Erosion racetracks of a rotating magnetron: off-centre circle and involute

A thin, closed magnetron racetrack turns rigidly at constant angular speed about the centre of a plane sputtering target. It removes target volume at the constant rate q per unit track length, and sputtered atoms do not return. The erosion rate is the depth removed per unit time, averaged over a revolution.

One track is a circle of radius b whose centre lies at the distance off from the rotation axis. For off < b it sweeps the annulus between the radii b − off and b + off.

A track of two mirror branches erodes uniformly when they are involutes of a base circle of radius a centred on the axis. The parameter t is the polar angle at which the unwinding string leaves that circle. One branch has radius a√(1 + t²), polar angle t − arctan t, and Cartesian coordinates x = a(cos t + t sin t), y = a(sin t − t cos t).
-/

open Real

namespace ErosionRacetracksOfARotatingMagnetron

/-- For the off-centre circular track, the volume removal rate 2πbq divided by the swept area π((b + off)² − (b − off)²) equals q/(2·off). This quotient is the mean erosion rate over the annulus. -/
theorem circular_track_mean_erosion_rate (b off q : ℝ) (hb : 0 < b) (hoff : 0 < off) (hq : 0 < q)
    (hne : π * ((b + off) ^ 2 - (b - off) ^ 2) ≠ 0) :
    2 * π * b * q / (π * ((b + off) ^ 2 - (b - off) ^ 2)) = q / (2 * off) := by
  grind

/-- For t > 0, the polar angle t − arctan t of the involute branch has the derivative t²/(1 + t²) with respect to t. -/
theorem involute_polar_angle_derivative (t : ℝ) (ht : 0 < t) :
    deriv (fun t ↦ t - arctan t) t = t ^ 2 / (1 + t ^ 2) := by
  have hder : HasDerivAt (fun t ↦ t - arctan t) _ t :=
    (hasDerivAt_id' _).fun_sub (hasDerivAt_id' _).arctan
  rw [hder.deriv]
  field_simp
  ring

/-- For t > 0, the coordinate x = a(cos t + t sin t) of the involute branch has the derivative dx/dt = a t cos t. -/
theorem involute_x_derivative (t a : ℝ) (ht : 0 < t) (ha : 0 < a) :
    deriv (fun t ↦ a * (cos t + t * sin t)) t = a * t * cos t := by
  have hder : HasDerivAt (fun t ↦ a * (cos t + t * sin t)) _ t :=
    ((hasDerivAt_id' _).cos.fun_add ((hasDerivAt_id' _).fun_mul (hasDerivAt_id' _).sin)).const_mul a
  rw [hder.deriv]
  ring

/-- For t > 0, the coordinate y = a(sin t − t cos t) of the involute branch has the derivative dy/dt = a t sin t. -/
theorem involute_y_derivative (t a : ℝ) (ht : 0 < t) (ha : 0 < a) :
    deriv (fun t ↦ a * (sin t - t * cos t)) t = a * t * sin t := by
  have hder : HasDerivAt (fun t ↦ a * (sin t - t * cos t)) _ t :=
    ((hasDerivAt_id' _).sin.fun_sub ((hasDerivAt_id' _).fun_mul (hasDerivAt_id' _).cos)).const_mul a
  rw [hder.deriv]
  ring

end ErosionRacetracksOfARotatingMagnetron
